import Mathlib

/-!
# Symmetry coordinates and equivalent bending force constants of a tetrahedral XY₄ molecule

A tetrahedral molecule XY₄ with equilibrium bond length rr vibrates harmonically; its force field is invariant under ligand permutations. d12,…,d34 are bond-angle changes (radians), dsum their sum, Sr and Ta, Tb, Tc their A₁ and T₂ combinations; rho2 sums those at bond 2. z1,…,z4 are bond-length changes, Rz and Ra, Rb, Rc their A₁ and T₂ combinations. mx, my are the reciprocal masses of X and Y. Gal, Gad, Gop are Wilson G-matrix elements, taken as given, for identical, adjacent and opposite angles.

For stretching, u1, u2 are the diagonal and bond–bond force constants. For bending, u1, u2, u3 are the diagonal, adjacent-angle and opposite-angle force constants, gs is the energy's derivative with respect to each angle at equilibrium, and ts an arbitrary shift. The six angles are interdependent; the resulting effective E and T₂ bending constants, taken as given, are K_E = u1−2·u2+u3+gs/(2√2) and K_T = u1−u3−3·gs/(2√2).
-/

open Real

namespace SymmetryCoordinatesAndEquivalentBendingForce

/-- The sum of the three angle changes at bond 2 equals (√6/2)·Sr + (Ta − Tb − Tc)/√2. -/
theorem angle_sum_at_bond_two_in_symmetry_coordinates (d12 d13 d14 d23 d24 d34 dsum Sr Ta Tb Tc rho2 : ℝ)
    (edsum : dsum = d12 + d13 + d14 + d23 + d24 + d34) (eSr : Sr = dsum / √6)
    (eTa : Ta = (d12 - d34) / √2) (eTb : Tb = (d13 - d24) / √2) (eTc : Tc = (d14 - d23) / √2)
    (erho2 : rho2 = d12 + d23 + d24) :
    rho2 = √6 / 2 * Sr + (Ta - Tb - Tc) / √2 := by
  subst erho2 eTc eTb eTa eSr edsum
  field_simp
  rw [Real.sq_sqrt (by positivity)]
  ring

/-- The harmonic stretching energy of the four bonds is diagonal in the symmetry coordinates, with force constant u1 + 3·u2 for the A₁ coordinate Rz and u1 − u2 for each of the T₂ coordinates Ra, Rb, Rc. -/
theorem stretching_energy_diagonal_in_symmetry_coordinates (z1 z2 z3 z4 u1 u2 Ra Rb Rc Rz : ℝ) (eRa : Ra = (z1 + z2 - z3 - z4) / 2)
    (eRb : Rb = (z1 - z2 + z3 - z4) / 2) (eRc : Rc = (z1 - z2 - z3 + z4) / 2)
    (eRz : Rz = (z1 + z2 + z3 + z4) / 2) :
    u1 * (z1 ^ 2 + z2 ^ 2 + z3 ^ 2 + z4 ^ 2) / 2 + u2 * (z1 * z2 + z1 * z3 + z1 * z4 + z2 * z3 + z2 * z4 + z3 * z4) = ((u1 + 3 * u2) * Rz ^ 2 + (u1 - u2) * (Ra ^ 2 + Rb ^ 2 + Rc ^ 2)) / 2 := by
  subst eRz eRc eRb eRa
  ring

/-- The angle elements of the G matrix satisfy Gal + Gop = −4·Gad, so their totally symmetric combination Gal + 4·Gad + Gop is zero. -/
theorem a1_bending_g_element_vanishes (mx my rr Gad Gal Gop : ℝ) (hmx : 0 < mx) (hmy : 0 < my) (hrr : 0 < rr)
    (eGad : Gad = (-my) / (2 * rr ^ 2)) (eGal : Gal = (2 * my + 8 * mx / 3) / rr ^ 2)
    (eGop : Gop = (-8) * mx / (3 * rr ^ 2)) :
    Gal + Gop = (-4) * Gad := by
  subst eGop eGal eGad
  ring

/-- The combination Gal − 2·Gad + Gop of G-matrix elements, which belongs to the E bend, equals 3·my/rr² and so does not contain the mass of the central atom. -/
theorem e_bending_g_element_independent_of_central_mass (mx my rr Gad Gal Gop : ℝ) (hmx : 0 < mx) (hmy : 0 < my) (hrr : 0 < rr)
    (eGad : Gad = (-my) / (2 * rr ^ 2)) (eGal : Gal = (2 * my + 8 * mx / 3) / rr ^ 2)
    (eGop : Gop = (-8) * mx / (3 * rr ^ 2)) :
    Gal - 2 * Gad + Gop = 3 * my / rr ^ 2 := by
  subst eGop eGal eGad
  ring

/-- Changing the slope gs by 2√2·ts and the bending constants u1, u2, u3 by 7·ts/6, ts/6 and −11·ts/6 leaves the effective constant K_E unchanged. -/
theorem e_bending_constant_invariant_under_compensated_slope_shift (u1 u2 u3 gs ts : ℝ) :
    u1 + 7 * ts / 6 - 2 * (u2 + ts / 6) + (u3 - 11 * ts / 6) + (gs + 2 * √2 * ts) / (2 * √2) = u1 - 2 * u2 + u3 + gs / (2 * √2) := by
  field_simp
  ring

/-- Changing the slope gs by 2√2·ts and the bending constants u1, u3 by 7·ts/6 and −11·ts/6 leaves the effective constant K_T unchanged. -/
theorem t2_bending_constant_invariant_under_compensated_slope_shift (u1 u3 gs ts : ℝ) :
    u1 + 7 * ts / 6 - (u3 - 11 * ts / 6) - 3 * (gs + 2 * √2 * ts) / (2 * √2) = u1 - u3 - 3 * gs / (2 * √2) := by
  field_simp
  ring

/-- The difference u2 − u3 between the adjacent-angle and opposite-angle force constants equals (K_T − K_E)/2 + gs/√2. -/
theorem adjacent_minus_opposite_coupling_from_effective_constants_and_slope (u1 u2 u3 gs : ℝ) :
    (u1 - u3 - 3 * gs / (2 * √2) - (u1 - 2 * u2 + u3 + gs / (2 * √2))) / 2 + gs / √2 = u2 - u3 := by
  ring

end SymmetryCoordinatesAndEquivalentBendingForce
